import Mathlib

/-!
# Geometry of two-shot sequential lateral solidification

Two laser shots melt a thin film through its thickness in parallel stripes of width Ws > 0 and period Ps > 0. The second pattern is shifted by Ps/2, and the film solidifies between shots. Crystals grow at equal rates from both edges of each stripe and meet at its centre unless nucleation stops them first.

For Ws < Ps, the strips that stay solid during the second shot have half-width ells = Ps/2 − Ws/2 and are centred on the first-shot stripes. The length ovs = Ws/2 − ells is, when positive, the overlap of a first-shot stripe with one neighbouring second-shot stripe. If Ps/2 < Ws < Ps and the fronts meet, each final grain has a part of length ells from the first shot and a part of length Ws/2 from the second. The theorems are algebraic identities between these lengths.
-/

open Real

namespace GeometryOfTwoShotSequentialLateral

/-- The overlap of a first-shot stripe with a neighbouring second-shot stripe equals the stripe width minus half the period. -/
theorem overlap_eq_width_sub_half_period (Ps Ws ells ovs : ℝ) (hPs : 0 < Ps) (hWs : 0 < Ws) (eells : ells = Ps / 2 - Ws / 2)
    (eovs : ovs = Ws / 2 - ells) :
    ovs = Ws - Ps / 2 := by
  subst eovs eells
  ring

/-- The lengths ells and Ws/2 of the first-shot and second-shot parts of a grain add up to half the period, whatever the stripe width. -/
theorem grain_parts_sum_to_half_period (Ps Ws ells : ℝ) (hPs : 0 < Ps) (hWs : 0 < Ws) (eells : ells = Ps / 2 - Ws / 2) :
    ells + Ws / 2 = Ps / 2 := by
  subst eells
  ring

/-- The ratio (2·ells − Ws)/Ps, which for Ws ≤ Ps/2 is the fraction of the film melted by neither shot, equals 1 − 2·Ws/Ps. -/
theorem unmelted_fraction_eq (Ps Ws ells : ℝ) (hPs : 0 < Ps) (hWs : 0 < Ws) (eells : ells = Ps / 2 - Ws / 2) :
    (2 * ells - Ws) / Ps = 1 - 2 * Ws / Ps := by
  subst eells
  field_simp
  ring

/-- The ratio 2·ovs/Ps, which for Ps/2 < Ws < Ps is the fraction of the film melted by both shots, equals 2·Ws/Ps − 1. -/
theorem twice_melted_fraction_eq (Ps Ws ells ovs : ℝ) (hPs : 0 < Ps) (hWs : 0 < Ws) (eells : ells = Ps / 2 - Ws / 2)
    (eovs : ovs = Ws / 2 - ells) :
    2 * ovs / Ps = 2 * Ws / Ps - 1 := by
  subst eovs eells
  field_simp
  ring

/-- The full width 2·ells of a solid strip and one overlap add up to half the period. -/
theorem solid_strip_width_add_overlap_eq_half_period (Ps Ws ells ovs : ℝ) (hPs : 0 < Ps) (hWs : 0 < Ws) (eells : ells = Ps / 2 - Ws / 2)
    (eovs : ovs = Ws / 2 - ells) :
    2 * ells + ovs = Ps / 2 := by
  subst eovs eells
  ring

/-- For the stripe width 2·Ps/3, the half-width of a solid strip is Ps/6. -/
theorem solid_half_width_at_two_thirds_period (Ps : ℝ) (hPs : 0 < Ps) :
    Ps / 2 - 2 * Ps / 3 / 2 = Ps / 6 := by
  ring

/-- For the stripe width 2·Ps/3, the overlap, written as half the stripe width minus the half-width of a solid strip, is Ps/6. -/
theorem overlap_at_two_thirds_period (Ps : ℝ) (hPs : 0 < Ps) :
    2 * Ps / 3 / 2 - (Ps / 2 - 2 * Ps / 3 / 2) = Ps / 6 := by
  ring

/-- The stripe width minus the overlap equals half the period. -/
theorem width_sub_overlap_eq_half_period (Ps Ws ells ovs : ℝ) (hPs : 0 < Ps) (hWs : 0 < Ws) (eells : ells = Ps / 2 - Ws / 2)
    (eovs : ovs = Ws / 2 - ells) :
    Ws - ovs = Ps / 2 := by
  subst eovs eells
  ring

end GeometryOfTwoShotSequentialLateral
